import Mathlib

/-!
# Camel-back valence band of tellurium

In a two-band model of tellurium near the zone corner H, the valence bands along the trigonal axis have the energies −A·k² − Δ ± s, with s = √(Δ² + β²·k²). Here k is the wave vector along the axis measured from H, the transverse wave vector is zero, A and Δ are positive, and β is real and nonzero. The upper band has two equal maxima with a saddle at H between them, and the Fermi level lies below the saddle.

dl is Δ, ss is s, half the separation of the two bands, and sz is β²/(2A). dd is the height of the maxima above the saddle, and et is the depth of the Fermi level below the saddle. s0x is the value of s at the maxima, expressed through dl and dd; it is the same quantity as sz. smx is the value of s where the upper band meets the Fermi level.
-/

open Real

namespace CamelBackValenceBandOfTellurium

/-- The energy of the upper band along the axis, written in terms of the half-separation ss, equals (sz − dl)²/(2·sz) minus (ss − sz)²/(2·sz). -/
theorem upper_band_energy_eq_completed_square (dl ss sz : ℝ) (hdl : 0 < dl) (hss : 0 < ss) (hsz : 0 < sz) :
    ss - dl - (ss ^ 2 - dl ^ 2) / (2 * sz) = (sz - dl) ^ 2 / (2 * sz) - (ss - sz) ^ 2 / (2 * sz) := by
  field_simp
  ring

/-- With dl and dd held fixed, the derivative with respect to et of the half-separation of the bands at the Fermi level is s0x/(smx − s0x). -/
theorem deriv_half_separation_at_fermi_level_wrt_fermi_depth (dl dd et s0x smx : ℝ) (hdl : 0 < dl) (hdd : 0 < dd) (het : 0 < et) (hne : smx - s0x ≠ 0)
    (es0x : s0x = dl + dd + √(dd * (dd + 2 * dl)))
    (esmx : smx = s0x + √(2 * s0x * (dd + et))) :
    deriv (fun et ↦ dl + dd + √(dd * (dd + 2 * dl)) + √(2 * (dl + dd + √(dd * (dd + 2 * dl))) * (dd + et))) et = s0x / (smx - s0x) := by
  subst esmx es0x
  have hder : HasDerivAt (fun et ↦ dl + dd + √(dd * (dd + 2 * dl)) + √(2 * (dl + dd + √(dd * (dd + 2 * dl))) * (dd + et))) _ et :=
    ((((hasDerivAt_id' _).const_add dd).const_mul (2 * (dl + dd + √(dd * (dd + 2 * dl))))).sqrt (by positivity)).const_add (dl + dd + √(dd * (dd + 2 * dl)))
  rw [hder.deriv]
  ring

end CamelBackValenceBandOfTellurium
